import Mathlib

/-!
# Retarded photon exchange between two charges: three steps toward the order mα⁵ potential

Two nonrelativistic point charges with masses ma, mb and reduced mass mr interact by photon exchange in imaginary time (ħ = c = 1). At separation r, path fluctuations of frequency magnitude s = |ω| couple through Dᵢⱼ = (s²δᵢⱼ − ∂ᵢ∂ⱼ)Yk, where Yk = exp(−sr)/r. Dt is the eigenvalue of D across the separation, taken as s²Yk − (dYk/dr)/r. With x = sr, the second-order energy involves the integral over x of f = r⁶ Tr D²/(2x⁴). Splitting D into its Coulomb part (s = 0) and a remainder gives f the cross term [(6 + 6x + 2x²)exp(−x) − 6]/x⁴.

Slow modes involve the frequency transform C of the correlation ⟨r₁(τ)·r₂(0)⟩ of the two positions. Here a is an excitation energy, and rₐ, pₐ are the matrix elements of relative position and momentum, with |pₐ| = mr·a·|rₐ|. The Thomas–Reiche–Kuhn rule reads Σ a|rₐ|² = 3/(2mr).
-/

open Real

namespace RetardedPhotonExchangeBetweenTwoCharges

/-- For r > 0 and s > 0, the transverse eigenvalue Dt = s²Yk − (dYk/dr)/r satisfies r³Dt = (1 + sr + s²r²)exp(−sr). -/
theorem transverse_coupling_eigenvalue_closed_form (r s Yk Dt : ℝ) (hr : 0 < r) (hs : 0 < s) (eYk : Yk = exp ((-s) * r) / r)
    (eDt : Dt = s ^ 2 * Yk - deriv (fun r ↦ exp ((-s) * r) / r) r / r) :
    r ^ 3 * Dt = (1 + s * r + s ^ 2 * r ^ 2) * exp ((-s) * r) := by
  subst eDt eYk
  have hder : HasDerivAt (fun r ↦ exp ((-s) * r) / r) _ r :=
    ((hasDerivAt_id' _).const_mul (-s)).exp.fun_div (hasDerivAt_id' _) (by positivity)
  rw [hder.deriv]
  field_simp
  ring

/-- For positive masses, s > 0 and a single excitation energy a > 0 carrying the whole Thomas–Reiche–Kuhn sum (2a|rₐ|² = 3/mr), the centre-of-mass and relative terms of C combine into 2/(ma·mb) times (3mr·a²/2)/(s²(a² + s²)). The factor 3mr·a²/2 stands for a|pₐ|². -/
theorem position_correlation_terms_combine_for_single_excitation (a s ma mb mr : ℝ) (ha : 0 < a) (hs : 0 < s) (hma : 0 < ma) (hmb : 0 < mb)
    (emr : mr = ma * mb / (ma + mb)) :
    3 / ((ma + mb) * s ^ 2) - mr ^ 2 / (ma * mb) * (3 / mr) / (a ^ 2 + s ^ 2) = 2 / (ma * mb) * (3 * mr * a ^ 2 / 2) / (s ^ 2 * (a ^ 2 + s ^ 2)) := by
  subst emr
  field_simp
  ring

/-- For x > 0, the derivative of 2[(1 + x)exp(−x) − 1]/x³ with respect to x is minus the cross term [(6 + 6x + 2x²)exp(−x) − 6]/x⁴ between the Coulomb part and the remainder. -/
theorem coulomb_remainder_cross_term_antiderivative (x : ℝ) (hx : 0 < x) :
    deriv (fun x ↦ 2 * ((1 + x) * exp (-x) - 1) / x ^ 3) x = (-((6 + 6 * x + 2 * x ^ 2) * exp (-x) - 6)) / x ^ 4 := by
  have hder : HasDerivAt (fun x ↦ 2 * ((1 + x) * exp (-x) - 1) / x ^ 3) _ x :=
    (((((hasDerivAt_id' _).const_add 1).fun_mul (hasDerivAt_id' _).fun_neg.exp).sub_const 1).const_mul 2).fun_div ((hasDerivAt_id' _).fun_pow 3) (by positivity)
  rw [hder.deriv]
  field_simp
  ring

end RetardedPhotonExchangeBetweenTwoCharges
